import Mathlib

/-!
# Drude and Chandrasekhar forms of optical rotation in terms of wavelength

Light of vacuum wavelength lam travels along the optic axis of an optically active, non-magnetic insulator, away from its absorption bands. Its angular frequency is ω = 2π·cc/lam, where cc is the speed of light in vacuum. L0 is the vacuum wavelength that belongs to ω₀ = 2π·cc/L0.

The rotation per unit length is taken in two cases. For one narrow band at ω₀ it is proportional to ω²/(ω₀² − ω²). For a couplet, two narrow bands lie at the squared frequencies ω₀² − kap and ω₀² + kap, with areas s and −s. Area means the integral of θ/w over the angular frequency w, where θ is half the difference of the amplitude attenuation coefficients, left minus right circular. In the limit kap → 0 with s·kap fixed, the couplet's rotation is (4·s·kap/π)·ω²/(ω₀² − ω²)².
-/

open Real

namespace DrudeAndChandrasekharFormsOfOptical

/-- The frequency factor ω²/(ω₀² − ω²) in the rotation due to a single narrow band equals L0²/(lam² − L0²), the Drude form in wavelengths. -/
theorem drude_frequency_factor_eq_wavelength_form (lam L0 cc : ℝ) (hlam : 0 < lam) (hL0 : 0 < L0) (hcc : 0 < cc)
    (hne : (2 * π * cc / L0) ^ 2 - (2 * π * cc / lam) ^ 2 ≠ 0) (hne1 : lam ^ 2 - L0 ^ 2 ≠ 0) :
    (2 * π * cc / lam) ^ 2 / ((2 * π * cc / L0) ^ 2 - (2 * π * cc / lam) ^ 2) = L0 ^ 2 / (lam ^ 2 - L0 ^ 2) := by
  field_simp

/-- The limiting rotation of a close couplet, (4·s·kap/π)·ω²/(ω₀² − ω²)², equals the Chandrasekhar form K·lam²/(lam² − L0²)² with K = s·kap·L0⁴/(π³·cc²). -/
theorem close_couplet_rotation_eq_chandrasekhar_form (kap s lam L0 cc : ℝ) (hkap : 0 < kap) (hs : 0 < s) (hlam : 0 < lam) (hL0 : 0 < L0)
    (hcc : 0 < cc) (hne : ((2 * π * cc / L0) ^ 2 - (2 * π * cc / lam) ^ 2) ^ 2 ≠ 0)
    (hne1 : (lam ^ 2 - L0 ^ 2) ^ 2 ≠ 0) :
    4 * s * kap / π * (2 * π * cc / lam) ^ 2 / ((2 * π * cc / L0) ^ 2 - (2 * π * cc / lam) ^ 2) ^ 2 = s * kap * L0 ^ 4 / (π ^ 3 * cc ^ 2) * lam ^ 2 / (lam ^ 2 - L0 ^ 2) ^ 2 := by
  field_simp
  ring

end DrudeAndChandrasekharFormsOfOptical
